import Mathlib

/-!
# Wrinkling of a Compressed Film on a Deep Viscous Liquid

A thin elastic film under compression is bonded to an infinitely deep, incompressible Newtonian liquid and wrinkles with small slope. Inertia, gravity and surface tension are neglected. The coordinate x runs along the film, z points up, and the film is at z = 0. The wrinkle has wavenumber k, and the liquid has viscosity et. The vertical liquid velocity is (V0 + B0·z)·exp(k·z)·cos(k·x), where V0 is the amplitude of the upward surface velocity and B0 is a constant that depends on the sideways surface motion. Fs is the compressive force per width, Ds the bending stiffness per width, and kf the wavenumber of the fastest-growing wrinkle. For a cubic (001) film with a stress-free top, c1 and c2 are the elastic constants C₁₁ and C₁₂, and ee > 0 is the magnitude of the equal compressive strains along [100] and [010].
-/

open Real

namespace WrinklingOfACompressedFilmOn

/-- The x-derivative of the horizontal liquid velocity is minus the z-derivative of the vertical velocity, so the flow is free of divergence. -/
theorem flow_is_incompressible (x z V0 B0 k : ℝ) (hk : 0 < k) :
    deriv (fun x ↦ (-(V0 + B0 / k + B0 * z)) * exp (k * z) * sin (k * x)) x = -deriv (fun z ↦ (V0 + B0 * z) * exp (k * z) * cos (k * x)) z := by
  have hder1 : HasDerivAt (fun x ↦ (-(V0 + B0 / k + B0 * z)) * exp (k * z) * sin (k * x)) _ x :=
    ((hasDerivAt_id' _).const_mul k).sin.const_mul ((-(V0 + B0 / k + B0 * z)) * exp (k * z))
  have hder2 : HasDerivAt (fun z ↦ (V0 + B0 * z) * exp (k * z) * cos (k * x)) _ z :=
    ((((hasDerivAt_id' _).const_mul B0).const_add V0).fun_mul ((hasDerivAt_id' _).const_mul k).exp).mul_const (cos (k * x))
  rw [hder1.deriv, hder2.deriv]
  field_simp
  ring

/-- At the wavenumber kf = √(Fs/(3·Ds)), the growth rate (Fs·kf − Ds·kf³)/(2·et) equals Fs·kf/(3·et). -/
theorem growth_rate_at_fastest_wavenumber (et Fs Ds kf : ℝ) (het : 0 < et) (hFs : 0 < Fs) (hDs : 0 < Ds)
    (ekf : kf = √(Fs / (3 * Ds))) :
    (Fs * kf - Ds * kf ^ 3) / (2 * et) = Fs * kf / (3 * et) := by
  subst ekf
  grind

/-- Under equal compressive strains ee along [100] and [010], with a stress-free top, the in-plane compressive stress is (c1 + c2 − 2·c2²/c1)·ee. -/
theorem compressive_stress_eq_biaxial_modulus_mul_strain (c1 c2 ee : ℝ) (hc1 : 0 < c1) (hc2 : 0 < c2) (hee : 0 < ee) :
    c1 * ee + c2 * (ee - 2 * c2 * ee / c1) = (c1 + c2 - 2 * c2 ^ 2 / c1) * ee := by
  ring

/-- For a film with a stress-free top, the modulus for equal strains along [100] and [010], divided by the modulus for strain along [100] alone, is (c1 + 2·c2)/(c1 + c2). -/
theorem biaxial_to_uniaxial_strain_modulus_ratio (c1 c2 : ℝ) (hc1 : 0 < c1) (hc2 : 0 < c2) (hne : c1 - c2 ^ 2 / c1 ≠ 0) :
    (c1 + c2 - 2 * c2 ^ 2 / c1) / (c1 - c2 ^ 2 / c1) = (c1 + 2 * c2) / (c1 + c2) := by
  grind

end WrinklingOfACompressedFilmOn
